import Mathlib

/-!
# Brillouin function and the derivative of the variance for a spin in thermal equilibrium

Identical, non-interacting spins with quantum number Is and gyromagnetic ratio γ are in canonical equilibrium at temperature T in a field B₀ > 0. A state m = −Is, …, Is has moment |γ|ħm along the field and energy −|γ|ħB₀m. Here q = 2·Is + 1 is the number of levels, and x = |γ|ħB₀/(k_B T) is the level spacing divided by the thermal energy.

The partition function Z = sinh(qx/2)/sinh(x/2) gives the mean of m,
f = d ln Z/dx = (q/2) coth(qx/2) − (1/2) coth(x/2),
and its variance,
v(x) = df/dx = 1/(4 sinh²(x/2)) − q²/(4 sinh²(qx/2)).
These closed forms are taken as given. The Brillouin function is
B(y) = (q/(2·Is)) coth(qy/(2·Is)) − (1/(2·Is)) coth(y/(2·Is)).
In the theorems, B and v are written out, coth appears as 1/tanh, and x and Is are positive real numbers.
-/

open Real

namespace BrillouinFunctionAndTheDerivativeOf

/-- The closed form f of the mean spin projection equals Is·B(Is·x), where B is the Brillouin function for spin Is. -/
theorem mean_spin_projection_eq_spin_mul_brillouin (x Is q f : ℝ) (hx : 0 < x) (hIs : 0 < Is) (eq : q = 2 * Is + 1)
    (ef : f = q / (2 * tanh (q * x / 2)) - 1 / (2 * tanh (x / 2))) :
    Is * ((2 * Is + 1) / (2 * Is * tanh ((2 * Is + 1) * (Is * x) / (2 * Is))) - 1 / (2 * Is * tanh (Is * x / (2 * Is)))) = f := by
  subst ef eq
  field_simp

/-- For x > 0, the closed form v(x) of the variance of the spin projection has the derivative dv/dx = (2/x³)·[w(qx/2) − w(x/2)], where w(u) = u³ cosh u / sinh³ u. -/
theorem deriv_spin_projection_variance (x Is q : ℝ) (hx : 0 < x) (hIs : 0 < Is) (eq : q = 2 * Is + 1) :
    deriv (fun x ↦ 1 / (4 * (sinh (x / 2)) ^ 2) - (2 * Is + 1) ^ 2 / (4 * (sinh ((2 * Is + 1) * x / 2)) ^ 2)) x = 2 / x ^ 3 * ((q * x / 2) ^ 3 * cosh (q * x / 2) / (sinh (q * x / 2)) ^ 3 - (x / 2) ^ 3 * cosh (x / 2) / (sinh (x / 2)) ^ 3) := by
  subst eq
  have hder : HasDerivAt (fun x ↦ 1 / (4 * (sinh (x / 2)) ^ 2) - (2 * Is + 1) ^ 2 / (4 * (sinh ((2 * Is + 1) * x / 2)) ^ 2)) _ x :=
    ((hasDerivAt_const _ 1).fun_div ((((hasDerivAt_id' _).div_const 2).sinh.fun_pow 2).const_mul 4) (by positivity)).fun_sub ((hasDerivAt_const _ ((2 * Is + 1) ^ 2)).fun_div (((((hasDerivAt_id' _).const_mul (2 * Is + 1)).div_const 2).sinh.fun_pow 2).const_mul 4) (by positivity))
  rw [hder.deriv]
  field_simp
  ring

end BrillouinFunctionAndTheDerivativeOf
